import Mathlib

/-!
# Exchange bias of an element with finitely many grains: relative spread and pinning direction

A uniformly magnetised ferromagnetic element is exchange-coupled to M equal antiferromagnetic grains (in the theorems, M is any positive real). Their easy axes are independent and uniformly distributed in the plane. On cooling, each grain's interface moment takes the axial direction closer to the setting direction and then stays fixed, so its angle θ from the setting direction is uniform on (−π/2, π/2). The grains act as one field, B₀ times the grain average of (cos θ, sin θ), where B₀ is the bias for aligned grains. Its component x along the setting direction is the exchange bias, y is its transverse component, and arctan(y/x) is the pinning angle. In units of B₀², the averages over elements, taken as given, are ⟨x⟩² = 4/π², ⟨x²⟩ = (M/2 + M(M−1)·4/π²)/M² and ⟨y²⟩ = 1/(2M).
-/

open Real

namespace ExchangeBiasOfAnElementWith

/-- With the given averages for M grains, the relative variance of the bias, (⟨x²⟩ − ⟨x⟩²)/⟨x⟩², equals (π²/8 − 1)/M. -/
theorem relative_variance_of_bias (M : ℝ) (hM : 0 < M) :
    ((M / 2 + M * (M - 1) * 4 / π ^ 2) / M ^ 2 - 4 / π ^ 2) / (4 / π ^ 2) = (π ^ 2 / 8 - 1) / M := by
  field_simp
  ring

/-- At zero transverse field and positive bias x, the derivative of the pinning angle with respect to x is zero. -/
theorem pinning_angle_deriv_bias_at_zero_transverse_field (x : ℝ) (hx : 0 < x) :
    deriv (fun x ↦ arctan (0 / x)) x = 0 := by
  have hder : HasDerivAt (fun x ↦ arctan (0 / x)) _ x :=
    ((hasDerivAt_const _ 0).fun_div (hasDerivAt_id' _) (by positivity)).arctan
  rw [hder.deriv]
  ring

/-- For a fixed positive bias x, the derivative of the pinning angle arctan(y/x) with respect to the transverse field y equals 1/x at y = 0. -/
theorem pinning_angle_deriv_transverse_field_at_zero (x : ℝ) (hx : 0 < x) :
    deriv (fun y ↦ arctan (y / x)) 0 = 1 / x := by
  have hder : HasDerivAt (fun y ↦ arctan (y / x)) _ 0 :=
    ((hasDerivAt_id' _).div_const x).arctan
  rw [hder.deriv]
  ring

/-- The given mean squares of the two field components, ⟨x²⟩ and ⟨y²⟩, add up to 4/π² + (1 − 4/π²)/M in units of B₀². -/
theorem mean_square_of_exchange_bias_field (M : ℝ) (hM : 0 < M) :
    (M / 2 + M * (M - 1) * 4 / π ^ 2) / M ^ 2 + 1 / (2 * M) = 4 / π ^ 2 + (1 - 4 / π ^ 2) / M := by
  field_simp
  ring

end ExchangeBiasOfAnElementWith
